import Mathlib

/-!
# Dissolved silicon in a slit with nitride and oxide walls

A slit of width wx and depth H has walls of thin nitride and oxide layers, with nitride covering the fraction fr. Nitride releases silicon at the constant rate Jx per unit of its area. Oxide takes up silicon at the rate kx·(C − Csx) per unit of its area, where C is the concentration of dissolved silicon and Csx its saturation value. Silicon diffuses with diffusivity Dx through liquid at rest, C is uniform across the width, and the wall fluxes are averaged over the layers. A bath holds the mouth at the concentration Cox = Csx − dC, so dC is the amount by which it lies below saturation. The bottom is closed to silicon. The theorems concern the steady concentration profile, with x the distance from the mouth. In it, Csx + fr·Jx/((1 − fr)·kx) is the concentration at which release and uptake balance, and √(wx·Dx/(2·(1 − fr)·kx)) is the decay length of deviations from it.
-/

open Real

namespace DissolvedSiliconInASlitWith

/-- At the mouth of the slit, the concentration profile takes the value held by the bath. -/
theorem concentration_at_mouth_eq_bath_value (H wx Dx kx Jx Csx dC fr Cox : ℝ) (hH : 0 < H) (hwx : 0 < wx) (hDx : 0 < Dx)
    (hkx : 0 < kx) (hJx : 0 < Jx) (hCsx : 0 < Csx) (hdC : 0 < dC) (hfr : 0 < fr)
    (hne : (1 - fr) * kx ≠ 0) (hne1 : √(wx * Dx / (2 * (1 - fr) * kx)) ≠ 0)
    (hne2 : 2 * (1 - fr) * kx ≠ 0) (eCox : Cox = Csx - dC) :
    Csx + fr * Jx / ((1 - fr) * kx) - (Csx + fr * Jx / ((1 - fr) * kx) - (Csx - dC)) * cosh ((H - 0) / √(wx * Dx / (2 * (1 - fr) * kx))) / cosh (H / √(wx * Dx / (2 * (1 - fr) * kx))) = Cox := by
  subst eCox
  field_simp
  ring

/-- The derivative of the concentration profile with respect to the distance from the mouth is zero at the bottom of the slit. -/
theorem concentration_slope_at_bottom_eq_zero (H wx Dx kx Jx Csx dC fr : ℝ) (hH : 0 < H) (hwx : 0 < wx) (hDx : 0 < Dx) (hkx : 0 < kx)
    (hJx : 0 < Jx) (hCsx : 0 < Csx) (hdC : 0 < dC) (hfr : 0 < fr) (hne : (1 - fr) * kx ≠ 0)
    (hne1 : √(wx * Dx / (2 * (1 - fr) * kx)) ≠ 0) (hne2 : 2 * (1 - fr) * kx ≠ 0) :
    deriv (fun x ↦ Csx + fr * Jx / ((1 - fr) * kx) - (Csx + fr * Jx / ((1 - fr) * kx) - (Csx - dC)) * cosh ((H - x) / √(wx * Dx / (2 * (1 - fr) * kx))) / cosh (H / √(wx * Dx / (2 * (1 - fr) * kx)))) H = 0 := by
  have hder : HasDerivAt (fun x ↦ Csx + fr * Jx / ((1 - fr) * kx) - (Csx + fr * Jx / ((1 - fr) * kx) - (Csx - dC)) * cosh ((H - x) / √(wx * Dx / (2 * (1 - fr) * kx))) / cosh (H / √(wx * Dx / (2 * (1 - fr) * kx)))) _ H :=
    (((((hasDerivAt_id' _).const_sub H).div_const (√(wx * Dx / (2 * (1 - fr) * kx)))).cosh.const_mul (Csx + fr * Jx / ((1 - fr) * kx) - (Csx - dC))).div_const (cosh (H / √(wx * Dx / (2 * (1 - fr) * kx))))).const_sub (Csx + fr * Jx / ((1 - fr) * kx))
  rw [hder.deriv]
  norm_num

end DissolvedSiliconInASlitWith
